import Mathlib

/-!
# Elastic energy of a two-leg wire loop in the wire pull test

A hook lifts a weightless, flexible wire, bonded at two points on one level, into two straight taut legs, without slipping. Each leg obeys Hooke's law with axial stiffness Qs (Young's modulus times cross-section). In equilibrium the applied force equals the elastic energy's gradient with respect to the apex position.

The bonds are dd apart; the apex lies at horizontal distance xx from bond 1 and height yy. Legs 1 and 2 have unstressed lengths la, lb and loaded lengths Ra, Rb. In the symmetric loop, bb is the half-span and ll each leg's unstressed length.

In the linearized model, us is the apex's horizontal displacement towards bond 2 and ws its lift; a1, a2 are the legs' unloaded angles to the horizontal, k1, k2 their spring constants, and G11, G12, G22 the stiffness matrix entries. The first-order elongations are us·cos a1 + ws·sin a1 and −us·cos a2 + ws·sin a2.
-/

open Real

namespace ElasticEnergyOfATwoLeg

/-- For the symmetric loop with leg length L = √(bb² + yy²), the derivative of the elastic energy Qs·(L − ll)²/ll with respect to the apex height yy is 2·Qs·yy·(1/ll − 1/L). -/
theorem symmetric_loop_energy_deriv_height (Qs bb yy ll : ℝ) (hQs : 0 < Qs) (hbb : 0 < bb) (hyy : 0 < yy) (hll : 0 < ll) :
    deriv (fun yy ↦ Qs * (√(bb ^ 2 + yy ^ 2) - ll) ^ 2 / ll) yy = 2 * Qs * yy * (1 / ll - 1 / √(bb ^ 2 + yy ^ 2)) := by
  have hder : HasDerivAt (fun yy ↦ Qs * (√(bb ^ 2 + yy ^ 2) - ll) ^ 2 / ll) _ yy :=
    (((((((hasDerivAt_id' _).fun_pow 2).const_add (bb ^ 2)).sqrt (by positivity)).sub_const ll).fun_pow 2).const_mul Qs).div_const ll
  rw [hder.deriv]
  field_simp
  ring

/-- In the linearized model, the derivative of the two legs' elastic energy with respect to the horizontal displacement us is G11·us + G12·ws, where G11 = k1·cos² a1 + k2·cos² a2 and G12 = k1·cos a1·sin a1 − k2·cos a2·sin a2. -/
theorem linearized_energy_deriv_horizontal_displacement (a1 a2 k1 k2 us ws G11 G12 : ℝ) (ha1 : 0 < a1) (ha2 : 0 < a2) (hk1 : 0 < k1)
    (hk2 : 0 < k2) (eG11 : G11 = k1 * (cos a1) ^ 2 + k2 * (cos a2) ^ 2)
    (eG12 : G12 = k1 * cos a1 * sin a1 - k2 * cos a2 * sin a2) :
    deriv (fun us ↦ (k1 * (cos a1 * us + sin a1 * ws) ^ 2 + k2 * ((-cos a2) * us + sin a2 * ws) ^ 2) / 2) us = G11 * us + G12 * ws := by
  subst eG12 eG11
  have hder : HasDerivAt (fun us ↦ (k1 * (cos a1 * us + sin a1 * ws) ^ 2 + k2 * ((-cos a2) * us + sin a2 * ws) ^ 2) / 2) _ us :=
    ((((((hasDerivAt_id' _).const_mul (cos a1)).add_const (sin a1 * ws)).fun_pow 2).const_mul k1).fun_add (((((hasDerivAt_id' _).const_mul (-cos a2)).add_const (sin a2 * ws)).fun_pow 2).const_mul k2)).div_const 2
  rw [hder.deriv]
  ring

/-- In the linearized model, the derivative of the two legs' elastic energy with respect to the lift ws is G12·us + G22·ws, where G12 = k1·cos a1·sin a1 − k2·cos a2·sin a2 and G22 = k1·sin² a1 + k2·sin² a2. -/
theorem linearized_energy_deriv_lift (a1 a2 k1 k2 us ws G12 G22 : ℝ) (ha1 : 0 < a1) (ha2 : 0 < a2) (hk1 : 0 < k1)
    (hk2 : 0 < k2) (eG12 : G12 = k1 * cos a1 * sin a1 - k2 * cos a2 * sin a2)
    (eG22 : G22 = k1 * (sin a1) ^ 2 + k2 * (sin a2) ^ 2) :
    deriv (fun ws ↦ (k1 * (cos a1 * us + sin a1 * ws) ^ 2 + k2 * ((-cos a2) * us + sin a2 * ws) ^ 2) / 2) ws = G12 * us + G22 * ws := by
  subst eG22 eG12
  have hder : HasDerivAt (fun ws ↦ (k1 * (cos a1 * us + sin a1 * ws) ^ 2 + k2 * ((-cos a2) * us + sin a2 * ws) ^ 2) / 2) _ ws :=
    ((((((hasDerivAt_id' _).const_mul (sin a1)).const_add (cos a1 * us)).fun_pow 2).const_mul k1).fun_add (((((hasDerivAt_id' _).const_mul (sin a2)).const_add ((-cos a2) * us)).fun_pow 2).const_mul k2)).div_const 2
  rw [hder.deriv]
  ring

/-- The derivative of the full elastic energy with respect to the horizontal apex position xx is T₁·xx/Ra − T₂·(dd − xx)/Rb, the difference between the horizontal components of the leg tensions T₁ = Qs·(Ra − la)/la and T₂ = Qs·(Rb − lb)/lb. -/
theorem full_energy_horizontal_deriv_eq_horizontal_tension_difference (Qs yy xx dd la lb Ra Rb : ℝ) (hQs : 0 < Qs) (hyy : 0 < yy) (hxx : 0 < xx) (hdd : 0 < dd)
    (hla : 0 < la) (hlb : 0 < lb) (hne : Rb ≠ 0) (eRa : Ra = √(xx ^ 2 + yy ^ 2))
    (eRb : Rb = √((dd - xx) ^ 2 + yy ^ 2)) :
    deriv (fun xx ↦ Qs * (√(xx ^ 2 + yy ^ 2) - la) ^ 2 / (2 * la) + Qs * (√((dd - xx) ^ 2 + yy ^ 2) - lb) ^ 2 / (2 * lb)) xx = Qs * (Ra - la) / la * xx / Ra - Qs * (Rb - lb) / lb * (dd - xx) / Rb := by
  subst eRb eRa
  have hder : HasDerivAt (fun xx ↦ Qs * (√(xx ^ 2 + yy ^ 2) - la) ^ 2 / (2 * la) + Qs * (√((dd - xx) ^ 2 + yy ^ 2) - lb) ^ 2 / (2 * lb)) _ xx :=
    ((((((((hasDerivAt_id' _).fun_pow 2).add_const (yy ^ 2)).sqrt (by positivity)).sub_const la).fun_pow 2).const_mul Qs).div_const (2 * la)).fun_add (((((((((hasDerivAt_id' _).const_sub dd).fun_pow 2).add_const (yy ^ 2)).sqrt (by positivity)).sub_const lb).fun_pow 2).const_mul Qs).div_const (2 * lb))
  rw [hder.deriv]
  ring

end ElasticEnergyOfATwoLeg
